import Mathlib

/-!
# Competitive adsorption of Ca and Al on silica: the characteristic polynomial of the rate equations

Calcium (index 1) and aluminium (index 2) from water compete for equivalent, independent sites on silica. Each site is vacant or holds one atom, there is no direct exchange, and temperature, pH and concentrations are constant. A vacant site captures the metals at rates p1 and p2; an occupied site releases them at rates q1 and q2. All four rates are positive. The coverages obey dθ₁/dt = p1(1 − θ₁ − θ₂) − q1·θ₁, and likewise for index 2, so dθ/dt = (p1, p2) − Mθ, where the rate matrix M has rows (p1 + q1, p1) and (p2, p2 + q2).

Ss is the trace of M and Ds its determinant. Ps is its characteristic polynomial P, whose roots are the relaxation rates, evaluated at a positive rate x. The vacant fraction of sites at equilibrium is vs = 1/(1 + p1/q1 + p2/q2).
-/

open Real

namespace CompetitiveAdsorptionOfCaAndAl

/-- The characteristic polynomial of the rate matrix, (x − p1 − q1)(x − p2 − q2) − p1·p2, expands to x² − Ss·x + Ds, with Ss = p1 + p2 + q1 + q2 and Ds = q1·q2 + p1·q2 + p2·q1. -/
theorem characteristic_polynomial_eq_trace_determinant_form (p1 p2 q1 q2 x Ds Ps Ss : ℝ) (hp1 : 0 < p1) (hp2 : 0 < p2) (hq1 : 0 < q1) (hq2 : 0 < q2)
    (hx : 0 < x) (eDs : Ds = q1 * q2 + p1 * q2 + p2 * q1)
    (ePs : Ps = (x - p1 - q1) * (x - p2 - q2) - p1 * p2) (eSs : Ss = p1 + p2 + q1 + q2) :
    Ps = x ^ 2 - Ss * x + Ds := by
  subst eSs ePs eDs
  ring

/-- The determinant of the rate matrix equals the product of the two desorption constants divided by the vacant fraction at equilibrium. -/
theorem determinant_eq_desorption_product_div_vacant_fraction (p1 p2 q1 q2 Ds vs : ℝ) (hp1 : 0 < p1) (hp2 : 0 < p2) (hq1 : 0 < q1) (hq2 : 0 < q2)
    (eDs : Ds = q1 * q2 + p1 * q2 + p2 * q1) (evs : vs = 1 / (1 + p1 / q1 + p2 / q2)) :
    Ds = q1 * q2 / vs := by
  subst evs eDs
  field_simp

/-- The discriminant Ss² − 4·Ds of the characteristic polynomial equals (p1 + q1 − p2 − q2)² plus four times the product of the two adsorption constants. -/
theorem discriminant_eq_square_add_four_mul_adsorption_product (p1 p2 q1 q2 Ds Ss : ℝ) (hp1 : 0 < p1) (hp2 : 0 < p2) (hq1 : 0 < q1) (hq2 : 0 < q2)
    (eDs : Ds = q1 * q2 + p1 * q2 + p2 * q1) (eSs : Ss = p1 + p2 + q1 + q2) :
    Ss ^ 2 - 4 * Ds = (p1 + q1 - p2 - q2) ^ 2 + 4 * p1 * p2 := by
  subst eSs eDs
  ring

/-- At the Ca desorption constant q1, the characteristic polynomial takes the value −p1·(q1 − q2). -/
theorem characteristic_polynomial_at_calcium_desorption_constant (p1 p2 q1 q2 : ℝ) (hp1 : 0 < p1) (hp2 : 0 < p2) (hq1 : 0 < q1) (hq2 : 0 < q2) :
    (q1 - p1 - q1) * (q1 - p2 - q2) - p1 * p2 = (-p1) * (q1 - q2) := by
  ring

/-- At the Al desorption constant q2, the characteristic polynomial takes the value p2·(q1 − q2). -/
theorem characteristic_polynomial_at_aluminium_desorption_constant (p1 p2 q1 q2 : ℝ) (hp1 : 0 < p1) (hp2 : 0 < p2) (hq1 : 0 < q1) (hq2 : 0 < q2) :
    (q2 - p1 - q1) * (q2 - p2 - q2) - p1 * p2 = p2 * (q1 - q2) := by
  ring

end CompetitiveAdsorptionOfCaAndAl
